import Mathlib

/-!
# Light absorption and radical chain polymerization in a photopolymer film

Constant light hardens an acrylate film by a radical chain reaction. At depth z the irradiance is J·exp(−b·z), where J is the irradiance just inside the top surface and b is the constant Napierian absorption coefficient.

Chain propagation consumes the double bonds, with the rate coefficient q. If the radical concentration has the constant steady value v from the start of the exposure, the fraction of double bonds left at time t is exp(−q·v·t).

If the film instead contains no radicals at the start and radicals are lost only by terminating in pairs, their concentration divided by its steady value is tanh x. Here x is the time since the light was switched on, divided by the mean life of a radical in the steady state.
-/

open Real

namespace LightAbsorptionAndRadicalChainPolymerization

/-- For the exponential irradiance profile, the decrease of irradiance per unit depth equals the absorption coefficient times the local irradiance. -/
theorem irradiance_loss_per_depth_eq_absorption_coeff_mul_irradiance (J b z : ℝ) (hJ : 0 < J) (hb : 0 < b) (hz : 0 < z) :
    -deriv (fun z ↦ J * exp ((-b) * z)) z = b * J * exp ((-b) * z) := by
  have hder : HasDerivAt (fun z ↦ J * exp ((-b) * z)) _ z :=
    ((hasDerivAt_id' _).const_mul (-b)).exp.const_mul J
  rw [hder.deriv]
  ring

/-- The time derivative of the remaining double-bond fraction exp(−q·v·t) is −q·v times that fraction. -/
theorem double_bond_fraction_satisfies_first_order_decay (t q v : ℝ) (ht : 0 < t) (hq : 0 < q) (hv : 0 < v) :
    deriv (fun t ↦ exp ((-q) * v * t)) t = (-q) * v * exp ((-q) * v * t) := by
  have hder : HasDerivAt (fun t ↦ exp ((-q) * v * t)) _ t :=
    ((hasDerivAt_id' _).const_mul ((-q) * v)).exp
  rw [hder.deriv]
  ring

/-- The derivative of ln(cosh x) with respect to the scaled time x is tanh x, the relative radical concentration during build-up. -/
theorem deriv_log_cosh_eq_relative_radical_concentration (x : ℝ) (hx : 0 < x) :
    deriv (fun x ↦ log (cosh x)) x = tanh x := by
  have hder : HasDerivAt (fun x ↦ log (cosh x)) _ x :=
    (hasDerivAt_id' _).cosh.log (by positivity)
  rw [hder.deriv]
  rw [Real.tanh_eq_sinh_div_cosh]
  field_simp

end LightAbsorptionAndRadicalChainPolymerization
